import Mathlib

/-!
# Topping depolarisation of an adsorbed dipole lattice

Identical point dipoles, normal to a surface, form an infinite square lattice of areal density n. They interact by vacuum electrostatics; the substrate does not respond. Each moment is m = p + 4πε₀aE, with p the bond moment at zero field, a the polarisability volume and E = −Sn^(3/2)m/(4πε₀) the normal field of the other dipoles; S ≈ 9.03 is the lattice sum. Write k = Sa and x = k(√n)³. The self-consistent moment is Topping's p/(1 + x). For a uniform moment m, the energy per site is [(m − p)² + xm²]/(8πε₀a): internal energy plus dipole–dipole energy. The work function changes by ΔW = −(e/ε₀)pn/(1 + x), with e the elementary charge and ε₀ the vacuum permittivity. The theorems take their parameters positive; a positive moment has its positive end facing the vacuum.
-/

open Real

namespace ToppingDepolarisationOfAnAdsorbedDipole

/-- The energy per site times 8πε₀a equals (1 + x) times the squared deviation of m from the Topping moment p/(1 + x), plus the term xp²/(1 + x), which is independent of m. -/
theorem site_energy_completed_square (x m p : ℝ) (hx : 0 < x) (hm : 0 < m) (hp : 0 < p) :
    (m - p) ^ 2 + x * m ^ 2 = (1 + x) * (m - p / (1 + x)) ^ 2 + x * p ^ 2 / (1 + x) := by
  field_simp
  ring

/-- At the Topping moment m = p/(1 + x), the derivatives with respect to m of the internal energy and of the dipole–dipole energy, both multiplied by 8πε₀a, are equal and opposite. -/
theorem energy_derivatives_cancel_at_topping_moment (x p : ℝ) (hx : 0 < x) (hp : 0 < p) :
    deriv (fun m ↦ (m - p) ^ 2) (p / (1 + x)) = -deriv (fun m ↦ x * m ^ 2) (p / (1 + x)) := by
  have hder1 : HasDerivAt (fun m ↦ (m - p) ^ 2) _ (p / (1 + x)) :=
    ((hasDerivAt_id' _).sub_const p).fun_pow 2
  have hder2 : HasDerivAt (fun m ↦ x * m ^ 2) _ (p / (1 + x)) :=
    ((hasDerivAt_id' _).fun_pow 2).const_mul x
  rw [hder1.deriv, hder2.deriv]
  field_simp
  ring

/-- The two terms of the slope dΔW/dn in units of −ep/ε₀, the gain 1/(1 + x) from added adsorbates minus the loss 3x/(2(1 + x)²) from depolarising those already present, combine to (1 − x/2)/(1 + x)². -/
theorem work_function_slope_terms_combined (x : ℝ) (hx : 0 < x) :
    1 / (1 + x) - 3 * x / (2 * (1 + x) ^ 2) = (1 - x / 2) / (1 + x) ^ 2 := by
  field_simp
  ring

/-- The work-function change in units of −ep/ε₀, n/(1 + kn^(3/2)), has the derivative (1 − kn^(3/2)/2)/(1 + kn^(3/2))² with respect to the density n. -/
theorem work_function_change_density_derivative (n k : ℝ) (hn : 0 < n) (hk : 0 < k) :
    deriv (fun n ↦ n / (1 + k * (√n) ^ 3)) n = (1 - k * (√n) ^ 3 / 2) / (1 + k * (√n) ^ 3) ^ 2 := by
  have hder : HasDerivAt (fun n ↦ n / (1 + k * (√n) ^ 3)) _ n :=
    (hasDerivAt_id' _).fun_div (((((hasDerivAt_id' _).sqrt (by positivity)).fun_pow 3).const_mul k).const_add 1) (by positivity)
  rw [hder.deriv]
  grind

/-- The density divided by pn/(1 + kn^(3/2)), which is the ratio −en/(ε₀ΔW), is a straight line in n^(3/2) with intercept 1/p and slope k/p. -/
theorem density_over_work_function_change_linear_form (n k p : ℝ) (hn : 0 < n) (hk : 0 < k) (hp : 0 < p) :
    n / (p * n / (1 + k * (√n) ^ 3)) = 1 / p + k * (√n) ^ 3 / p := by
  field_simp

end ToppingDepolarisationOfAnAdsorbedDipole
